import Mathlib

/-!
# Extra Field of an Electron Sheet in a Collector Layer

Electrons cross the fully depleted collector layer of a bipolar transistor. In a one-dimensional model, the layer has fixed edges at position 0 (base side) and at L (subcollector side), so L is its width. A thin sheet of electrons at position x carries the charge −s per area, and ep is the permittivity of the layer, the product of its relative permittivity and the vacuum permittivity. The signal voltage across the layer is set to zero. The extra field caused by the sheet, counted positive in the direction of increasing position, is taken as (s/ep)(1 − x/L) between 0 and x, and as −(s/ep)(x/L) between x and L.
-/

open Real

namespace ExtraFieldOfAnElectronSheet

/-- The extra fields on the two sides of the electron sheet, each multiplied by the width of its region, add up to zero. The sheet's field thus adds no voltage across the layer. -/
theorem sheet_field_adds_zero_voltage (x L s ep : ℝ) (hx : 0 < x) (hL : 0 < L) (hs : 0 < s) (hep : 0 < ep) :
    s / ep * (1 - x / L) * x - s / ep * (x / L) * (L - x) = 0 := by
  field_simp
  ring

/-- The extra field just beyond the electron sheet minus the extra field just before it, multiplied by the permittivity, equals the sheet's charge per area, −s. This is Gauss's law at the sheet. -/
theorem sheet_field_jump_satisfies_gauss (x L s ep : ℝ) (hx : 0 < x) (hL : 0 < L) (hs : 0 < s) (hep : 0 < ep) :
    ep * ((-s) / ep * (x / L) - s / ep * (1 - x / L)) = -s := by
  field_simp
  ring

end ExtraFieldOfAnElectronSheet
